import Mathlib

/-!
# Recession of a sloped mask facet under vertical ion etching

A film is etched by a uniform, constant, vertical ion flux through a mask with a long, straight, sloped edge, the facet. The coordinate x is horizontal, t is time, heights are measured from the original film surface, and angles from the horizontal. The facet is assumed to stay a plane of slope angle aa and descends at the constant vertical rate Ms, so its height is x·tan aa − Ms·t. The flat mask top, of initial thickness Hs, descends at the constant vertical rate M0s, so its height is Hs − M0s·t. Etching ends before the top is consumed. The facet meets the top at the shoulder and the film at the foot, which lies at x = Ms·t/tan aa. The angle th is the slope angle of a plane film sidewall assumed to stay attached to the foot.
-/

open Real

namespace RecessionOfASlopedMaskFacet

/-- At the shoulder position x = (Hs + (Ms − M0s)·t)/tan aa, the height of the facet equals the height Hs − M0s·t of the flat mask top. -/
theorem facet_height_eq_top_height_at_shoulder (t Ms M0s Hs aa : ℝ) (ht : 0 < t) (hMs : 0 < Ms) (hM0s : 0 < M0s) (hHs : 0 < Hs)
    (haa : 0 < aa) (hne : tan aa ≠ 0) :
    (Hs + (Ms - M0s) * t) / tan aa * tan aa - Ms * t = Hs - M0s * t := by
  field_simp
  ring

/-- The horizontal distance from the foot to the shoulder equals the remaining thickness Hs − M0s·t of the flat top divided by tan aa. -/
theorem facet_horizontal_extent (t Ms M0s Hs aa : ℝ) (ht : 0 < t) (hMs : 0 < Ms) (hM0s : 0 < M0s) (hHs : 0 < Hs)
    (haa : 0 < aa) (hne : tan aa ≠ 0) :
    (Hs + (Ms - M0s) * t) / tan aa - Ms * t / tan aa = (Hs - M0s * t) / tan aa := by
  ring

/-- A plane wall of slope angle th that moves with the foot, with height (x − Ms·t/tan aa)·tan th, descends at fixed x at the rate Ms·tan th/tan aa. -/
theorem descent_rate_of_plane_wall_attached_to_foot (x t Ms th aa : ℝ) (hx : 0 < x) (ht : 0 < t) (hMs : 0 < Ms) (hth : 0 < th) (haa : 0 < aa)
    (hne : tan aa ≠ 0) :
    -deriv (fun t ↦ (x - Ms * t / tan aa) * tan th) t = Ms * tan th / tan aa := by
  have hder : HasDerivAt (fun t ↦ (x - Ms * t / tan aa) * tan th) _ t :=
    ((((hasDerivAt_id' _).const_mul Ms).div_const (tan aa)).const_sub x).mul_const (tan th)
  rw [hder.deriv]
  ring

end RecessionOfASlopedMaskFacet
